import Mathlib

/-!
# X-ray fringes of a spherical gold nanoparticle: slope of the shape amplitude and atom count

A spherical particle of unstrained fcc gold, with diameter D, is scanned radially through its 111 X-ray reflection. Let q = 2 sin θ/λ, with scattering angle 2θ and wavelength λ. Assuming single scattering and keeping only the scanned reciprocal-lattice node, the normalized amplitude is Φ(x) = 3(sin x − x cos x)/x³ and the intensity is Φ². Here x = πD|q − gg|, and gg is the position of the node.

The intensity minima lie at q = gg ± uu·xₙ/π, where xₙ are the positive zeros of Φ and uu = 1/D. The cube edge of the lattice is a = √3/gg. The number of atoms is the sphere volume πD³/6 divided by the primitive cell volume a³/4. A calibration error multiplies the q scale, and hence both gg and uu, by the factor aa (1 plus the relative calibration error).
-/

open Real

namespace XRayFringesOfASpherical

/-- For x > 0, the derivative with respect to x of the sphere's normalized amplitude Φ(x) = 3(sin x − x cos x)/x³ is 3[(x² − 3) sin x + 3x cos x]/x⁴. -/
theorem sphere_amplitude_derivative (x : ℝ) (hx : 0 < x) :
    deriv (fun x ↦ 3 * (sin x - x * cos x) / x ^ 3) x = 3 * ((x ^ 2 - 3) * sin x + 3 * x * cos x) / x ^ 4 := by
  have hder : HasDerivAt (fun x ↦ 3 * (sin x - x * cos x) / x ^ 3) _ x :=
    (((hasDerivAt_id' _).sin.fun_sub ((hasDerivAt_id' _).fun_mul (hasDerivAt_id' _).cos)).const_mul 3).fun_div ((hasDerivAt_id' _).fun_pow 3) (by positivity)
  rw [hder.deriv]
  field_simp
  ring

/-- For positive gg, uu and aa, the volume of a sphere of diameter 1/(aa·uu) divided by the primitive cell volume of an fcc lattice with cube edge √3/(aa·gg) equals (2π/(9√3))·(gg/uu)³. The calibration factor aa cancels from this atom count. -/
theorem atom_count_independent_of_calibration (gg uu aa : ℝ) (hgg : 0 < gg) (huu : 0 < uu) (haa : 0 < aa) :
    π / (6 * (aa * uu) ^ 3) / ((√3 / (aa * gg)) ^ 3 / 4) = 2 * π / (9 * √3) * (gg / uu) ^ 3 := by
  field_simp
  rw [Real.sq_sqrt (by positivity)]
  ring

end XRayFringesOfASpherical
